import Mathlib

/-!
# Buffer spacing in a chain of transmission gates

A logic step passes through conducting transmission gates (switches) in series, each a linear resistance R followed by a node capacitance C to ground. A section is a run of switches ended by a buffer, which delivers an ideal step a fixed delay b after its input crosses half swing. The crossing time is taken to be that of a single exponential with the section's Elmore time, RC·m(m+1)/2 for m switches. With a = RC·ln 2, the half-swing delay of one switch charging one node, the section delay is D(m) = a·m(m+1)/2 + b. Section delays add, and the delay per switch is d(m) = D(m)/m. The symbol m is the number of switches in a section (the buffer spacing), and r is the number in another section. In the theorems m, r, a and b are positive real numbers.
-/

open Real

namespace BufferSpacingInAChainOf

/-- The section delay divided by the number m of switches is the sum of a switch term a(m+1)/2 and a buffer term b/m. -/
theorem delay_per_switch_eq_switch_term_add_buffer_term (m a b : ℝ) (hm : 0 < m) (ha : 0 < a) (hb : 0 < b) :
    (a * m * (m + 1) / 2 + b) / m = a * (m + 1) / 2 + b / m := by
  field_simp

/-- The derivative of the delay per switch with respect to the real spacing m is a/2 − b/m². -/
theorem deriv_delay_per_switch (m a b : ℝ) (hm : 0 < m) (ha : 0 < a) (hb : 0 < b) :
    deriv (fun m ↦ a * (m + 1) / 2 + b / m) m = a / 2 - b / m ^ 2 := by
  have hder : HasDerivAt (fun m ↦ a * (m + 1) / 2 + b / m) _ m :=
    ((((hasDerivAt_id' _).add_const 1).const_mul a).div_const 2).fun_add ((hasDerivAt_const _ b).fun_div (hasDerivAt_id' _) (by positivity))
  rw [hder.deriv]
  ring

/-- Increasing the spacing from m to m+1 changes the delay per switch by (a/2)·[1 − (2b/a)/(m(m+1))]. -/
theorem delay_per_switch_change_on_adding_one_switch (m a b : ℝ) (hm : 0 < m) (ha : 0 < a) (hb : 0 < b) :
    a * (m + 2) / 2 + b / (m + 1) - (a * (m + 1) / 2 + b / m) = a / 2 * (1 - 2 * b / a / (m * (m + 1))) := by
  field_simp
  ring

/-- The delay of a section of r switches, minus r times the delay per switch at spacing m, equals (m − r)(b/m − a·r/2). -/
theorem remainder_section_excess_delay (m a b r : ℝ) (hm : 0 < m) (ha : 0 < a) (hb : 0 < b) (hr : 0 < r) :
    a * r * (r + 1) / 2 + b - r * (a * (m + 1) / 2 + b / m) = (m - r) * (b / m - a * r / 2) := by
  field_simp
  ring

/-- The delay of one section of m + r switches, minus the delays of two separately buffered sections of m and r switches, equals a·m·r − b. -/
theorem delay_saved_by_splitting_section (m a b r : ℝ) (hm : 0 < m) (ha : 0 < a) (hb : 0 < b) (hr : 0 < r) :
    a * (m + r) * (m + r + 1) / 2 + b - (a * m * (m + 1) / 2 + b) - (a * r * (r + 1) / 2 + b) = a * m * r - b := by
  ring

end BufferSpacingInAChainOf
